import Mathlib

/-!
# Charge neutrality in silicon with boron, gallium and donors

Silicon contains two independent acceptors, boron and the deeper gallium, and fully ionised donors. The free holes are nondegenerate, with density P. The ionised fractions of boron and gallium are y/(P + y) and z/(P + z). Here y = (Nᵥ/g)·exp(−E₁/kT) and z = (Nᵥ/g)·exp(−E₂/kT), where E₁ and E₂ are the boron and gallium levels measured up from the valence band edge, Nᵥ is the effective density of states of the valence band and g is the acceptor degeneracy factor. In the first theorem both acceptors have the same density, x is the donor density divided by that density, and free holes are neglected beside the donors. In the second, M1 and M2 are the boron and gallium densities, the donor density equals M1, and free holes are kept.
-/

open Real

namespace ChargeNeutralityInSiliconWithBoron

/-- For equal acceptor densities, the quadratic polynomial in the hole density equals (P + y)(P + z) times the difference between the donor density and the ionised acceptor density, both divided by the density of one acceptor. -/
theorem equal_density_quadratic_eq_factor_mul_charge_difference (y z P x : ℝ) (hy : 0 < y) (hz : 0 < z) (hP : 0 < P) (hx : 0 < x) :
    x * P ^ 2 + (x - 1) * (y + z) * P + (x - 2) * y * z = (P + y) * (P + z) * (x - y / (P + y) - z / (P + z)) := by
  field_simp
  ring

/-- When the donor density equals the boron density, the density of free holes plus donors minus that of ionised acceptors can be written as a single fraction. Its numerator is P²(1 + M1/(P + y))(1 + z/P) − M2·z, and its denominator is P(1 + z/P). -/
theorem neutrality_difference_when_donors_equal_boron (y z P M1 M2 : ℝ) (hy : 0 < y) (hz : 0 < z) (hP : 0 < P) (hM1 : 0 < M1) (hM2 : 0 < M2) :
    P + M1 - M1 * y / (P + y) - M2 * z / (P + z) = (P ^ 2 * (1 + M1 / (P + y)) * (1 + z / P) - M2 * z) / (P * (1 + z / P)) := by
  field_simp
  ring

end ChargeNeutralityInSiliconWithBoron
